import Mathlib

/-!
# Steps in testing the Schwarz bound for correlation-factor kernels

In atomic units, B(ρ,σ) = ∬ρ(r₁)g(|r₁−r₂|)σ(r₂)d³r₁d³r₂ is the two-electron integral with kernel g between densities ρ and σ, each a product of two real orbitals. The Schwarz bound is |B(ρ,σ)| ≤ √|B(ρ,ρ)B(σ,σ)|. An integrable kernel whose Fourier transform changes sign admits densities ρ₊ and ρ₋ with Bp = B(ρ₊,ρ₊) > 0 and Bm = −B(ρ₋,ρ₋) > 0; Bx is B(ρ₊,ρ₋).

The kernel r²exp(−gam·r²) is minus the derivative, with respect to the exponent gam > 0, of the Gaussian kernel exp(−gam·r²). Two results for the Gaussian kernel are taken as given. Its three-dimensional Fourier transform at wave number k is (π/gam)^(3/2)·exp(−k²/(4·gam)). Its integral B(a²,c²) is (1+gam·u)^(−3/2), where a and c are concentric normalised s-type Gaussian orbitals with exponents α and β, and u = 1/(2α)+1/(2β).
-/

open Real

namespace StepsInTestingTheSchwarzBound

/-- With D = √(Bx² + Bp·Bm) and t₀ = (D − Bx)/(−Bm), the expression Bx + t₀·(−Bm) for the integral between the densities ρ₊ + t₀ρ₋ and ρ₋ equals D. -/
theorem cross_integral_of_combined_density_eq_sqrt (Bp Bm Bx : ℝ) (hBp : 0 < Bp) (hBm : 0 < Bm) (hne : -Bm ≠ 0) :
    Bx + (-Bm) * (√(Bx ^ 2 + Bp * Bm) - Bx) / (-Bm) = √(Bx ^ 2 + Bp * Bm) := by
  field_simp
  ring

/-- For k > 0, minus the derivative of the Gaussian kernel's Fourier transform with respect to gam is (π/gam)^(3/2)·(6·gam − k²)/(4·gam²)·exp(−k²/(4·gam)). -/
theorem neg_exponent_deriv_of_gaussian_transform (k gam : ℝ) (hk : 0 < k) (hgam : 0 < gam) :
    -deriv (fun gam ↦ (√(π / gam)) ^ 3 * exp ((-k ^ 2) / (4 * gam))) gam = (√(π / gam)) ^ 3 * (6 * gam - k ^ 2) / (4 * gam ^ 2) * exp ((-k ^ 2) / (4 * gam)) := by
  have hder : HasDerivAt (fun gam ↦ (√(π / gam)) ^ 3 * exp ((-k ^ 2) / (4 * gam))) _ gam :=
    ((((hasDerivAt_const _ π).fun_div (hasDerivAt_id' _) (by positivity)).sqrt (by positivity)).fun_pow 3).fun_mul ((hasDerivAt_const _ (-k ^ 2)).fun_div ((hasDerivAt_id' _).const_mul 4) (by positivity)).exp
  rw [hder.deriv]
  grind

/-- Minus the derivative with respect to gam of the Gaussian kernel's one-centre integral (1 + gam·u)^(−3/2) is (3/2)·u·(1 + gam·u)^(−5/2). -/
theorem neg_exponent_deriv_of_one_centre_gaussian_integral (u gam : ℝ) (hu : 0 < u) (hgam : 0 < gam) :
    -deriv (fun gam ↦ 1 / (√(1 + gam * u)) ^ 3) gam = 3 / 2 * u * (1 / (√(1 + gam * u)) ^ 5) := by
  have hder : HasDerivAt (fun gam ↦ 1 / (√(1 + gam * u)) ^ 3) _ gam :=
    (hasDerivAt_const _ 1).fun_div (((((hasDerivAt_id' _).mul_const u).const_add 1).sqrt (by positivity)).fun_pow 3) (by positivity)
  rw [hder.deriv]
  field_simp
  ring

end StepsInTestingTheSchwarzBound
